import Mathlib

/-!
# Corner correction to the edge-roughness mismatch of a square capacitor

A square capacitor plate has side n·w and area A = (n·w)². Each side consists of n segments of length w, each displaced outward by +sg or −sg, independently and with equal probability (sg < w/2). At each corner the two segments are extended or shortened until they meet. Fringe fields are neglected, and added or removed area counts at the mean capacitance per area. The squared mismatch of two independent capacitors is M² = 2 Var C / C₀², with C the capacitance and C₀ its mean. In this model the edge strips contribute 8·sg²·w/(n·w)³ to M² and the corners 8·sg⁴/(n·w)⁴; both expressions are taken as given here. For n = 2, h1, …, h8 are the signed outward displacements in order around the perimeter: h1, h2 bottom; h3, h4 right; h5, h6 top; h7, h8 left.
-/

open Real

namespace CornerCorrectionToTheEdgeRoughness

/-- For a plate with two segments per side, the area written as a sum of six signed rectangles equals the nominal area 4w², plus the strips w·(h1 + … + h8), plus the four corner products h2·h3, h4·h5, h6·h7 and h8·h1. -/
theorem plate_area_eq_square_add_strips_add_corners (w h1 h2 h3 h4 h5 h6 h7 h8 : ℝ) (hw : 0 < w) :
    w * (h1 - h2) + (2 * w + h3) * (w + h2) + (2 * w + h4) * (w + h5) + w * (h6 - h5) + h7 * (w + h6) + h8 * (w + h1) = 4 * w ^ 2 + w * (h1 + h2 + h3 + h4 + h5 + h6 + h7 + h8) + h2 * h3 + h4 * h5 + h6 * h7 + h8 * h1 := by
  ring

/-- For positive w, n and sg, the corner contribution 8·sg⁴/(n·w)⁴ to the squared mismatch, divided by the edge contribution 8·sg²·w/(n·w)³, equals (sg/w)²/n. -/
theorem corner_to_edge_squared_mismatch_ratio (w n sg : ℝ) (hw : 0 < w) (hn : 0 < n) (hsg : 0 < sg) :
    8 * sg ^ 4 / (n * w) ^ 4 / (8 * sg ^ 2 * w / (n * w) ^ 3) = (sg / w) ^ 2 / n := by
  field_simp

end CornerCorrectionToTheEdgeRoughness
